import Mathlib

/-!
# Chiral carbon nanotube: rolled-net geometry and errors in layer-line analysis

A single-walled chiral carbon nanotube is modelled as a honeycomb net rolled without shear, scattering electrons kinematically at right angles to its axis. The net vectors a₁, a₂ have length a and enclose 60°. The chiral indices are pp and qq, treated as positive reals; M = pp² + pp·qq + qq². The rolling vector C = pp·a₁ + qq·a₂ has length a√M, and T = −(pp + 2qq)a₁ + (2pp + qq)a₂. For pp > qq, the shortest reciprocal vectors give layer lines at heights L/(√3|C|), with L = pp − qq, pp + 2qq and 2pp + qq.

On a layer line, y is the reciprocal distance (without 2π) from the meridian to the first intensity zero beyond the innermost maximum, and v is the equatorial estimate of 1/|C|. Thus y/v estimates the Bessel-function argument there. The independent standard errors of y and v are s and w, respectively.
-/

open Real

namespace ChiralCarbonNanotubeRolledNetGeometry

/-- The scalar product of C and T, written in Cartesian components with a₁ along the first axis and in units of a², is zero. -/
theorem axial_vector_perpendicular_to_rolling_vector (pp qq : ℝ) (hpp : 0 < pp) (hqq : 0 < qq) :
    (pp + qq / 2) * ((-(pp + 2 * qq)) + (2 * pp + qq) / 2) + 3 * qq * (2 * pp + qq) / 4 = 0 := by
  ring

/-- The squared length of T, written in Cartesian components and in units of a², equals 3M, three times the squared circumference in the same units. -/
theorem axial_vector_length_squared (pp qq : ℝ) (hpp : 0 < pp) (hqq : 0 < qq) :
    ((-(pp + 2 * qq)) + (2 * pp + qq) / 2) ^ 2 + 3 * (2 * pp + qq) ^ 2 / 4 = 3 * (pp ^ 2 + pp * qq + qq ^ 2) := by
  ring

/-- The first-order variance of the Bessel argument y/v, the sum of the squares of each partial derivative times its standard error, equals (y/v)² times the sum of the squared relative errors s/y and w/v. -/
theorem bessel_argument_first_order_variance (y v s w : ℝ) (hy : 0 < y) (hv : 0 < v) (hs : 0 < s) (hw : 0 < w) :
    (deriv (fun y ↦ y / v) y * s) ^ 2 + (deriv (fun v ↦ y / v) v * w) ^ 2 = (y / v) ^ 2 * ((s / y) ^ 2 + (w / v) ^ 2) := by
  have hder1 : HasDerivAt (fun y ↦ y / v) _ y :=
    (hasDerivAt_id' _).div_const v
  have hder2 : HasDerivAt (fun v ↦ y / v) _ v :=
    (hasDerivAt_const _ y).fun_div (hasDerivAt_id' _) (by positivity)
  rw [hder1.deriv, hder2.deriv]
  field_simp
  ring

/-- The squares of the three scaled layer-line heights L = pp − qq, pp + 2qq and 2pp + qq add up to 6M. -/
theorem sum_of_squared_layer_line_heights (pp qq : ℝ) (hpp : 0 < pp) (hqq : 0 < qq) :
    (pp - qq) ^ 2 + (pp + 2 * qq) ^ 2 + (2 * pp + qq) ^ 2 = 6 * (pp ^ 2 + pp * qq + qq ^ 2) := by
  ring

end ChiralCarbonNanotubeRolledNetGeometry
